import Mathlib

/-!
# Borel summation of a zero-dimensional model: the disc and first-order error propagation

A zero-dimensional model has asymptotic coefficients aₙ = A(−b)ⁿ(ν)ₙ in a coupling g = gx + i·gy, with A, b, ν > 0 and (ν)ₙ the rising factorial. Borel summation uses the disc Re(1/g) > 1/Rd of diameter Rd.

The ratios rₙ = −aₙ₊₁/aₙ = b(n+ν) let three coefficients aₘ, aₘ₊₁, aₘ₊₂ determine the parameters; in particular b = rₘ₊₁ − rₘ. Their relative errors e0, e1, e2 are independent, with zero mean and standard deviation ε, and are propagated to first order; hs scales all three. Here bb = b, nu = ν and p = m+ν. The error δν = −p(p+1)(e0 − 2e1 + e2) is taken as given.

For a prediction Q proportional to A, La = ∂ln|Q|/∂(ln b) and Lc = ∂ln|Q|/∂ν, so for m = 0, δQ/Q = e0 + La·δb/b + Lc·δν.
-/

open Real

namespace BorelSummationOfAZeroDimensional

/-- For g ≠ 0 and Rd > 0, Re(1/g) − 1/Rd equals (Rd²/4 − |g − Rd/2|²)/(Rd·|g|²), written in the real and imaginary parts of g. -/
theorem re_inv_coupling_sub_inv_diameter_eq_disc_form (Rd gx gy : ℝ) (hRd : 0 < Rd) (hne : gx ^ 2 + gy ^ 2 ≠ 0)
    (hne1 : Rd * (gx ^ 2 + gy ^ 2) ≠ 0) :
    gx / (gx ^ 2 + gy ^ 2) - 1 / Rd = (Rd ^ 2 / 4 - (gx - Rd / 2) ^ 2 - gy ^ 2) / (Rd * (gx ^ 2 + gy ^ 2)) := by
  field_simp
  ring

/-- Multiply the three coefficients by 1 + hs·e0, 1 + hs·e1 and 1 + hs·e2. The derivative of rₘ₊₁ − rₘ with respect to hs at hs = 0, divided by b, is δb/b = p·e0 − (2p+1)·e1 + (p+1)·e2. -/
theorem first_order_relative_error_of_b (p bb e0 e1 e2 : ℝ) (hp : 0 < p) (hbb : 0 < bb) (hne : 1 + 0 * e1 ≠ 0)
    (hne1 : 1 + 0 * e0 ≠ 0) :
    deriv (fun hs ↦ bb * (p + 1) * (1 + hs * e2) / (1 + hs * e1) - bb * p * (1 + hs * e1) / (1 + hs * e0)) 0 / bb = p * e0 - (2 * p + 1) * e1 + (p + 1) * e2 := by
  have hder : HasDerivAt (fun hs ↦ bb * (p + 1) * (1 + hs * e2) / (1 + hs * e1) - bb * p * (1 + hs * e1) / (1 + hs * e0)) _ 0 :=
    (((((hasDerivAt_id' _).mul_const e2).const_add 1).const_mul (bb * (p + 1))).fun_div (((hasDerivAt_id' _).mul_const e1).const_add 1) (by positivity)).fun_sub (((((hasDerivAt_id' _).mul_const e1).const_add 1).const_mul (bb * p)).fun_div (((hasDerivAt_id' _).mul_const e0).const_add 1) (by positivity))
  rw [hder.deriv]
  field_simp
  ring

/-- The squares of the weights of e0, e1, e2 in δb/b sum to 6p² + 6p + 2. This sum is the variance of δb/b in units of ε². -/
theorem sum_sq_of_b_error_weights (p : ℝ) (hp : 0 < p) :
    p ^ 2 + (2 * p + 1) ^ 2 + (p + 1) ^ 2 = 6 * p ^ 2 + 6 * p + 2 := by
  ring

/-- The products of corresponding weights of e0, e1, e2 in δb/b and δν sum to −3p(p+1)(2p+1). This sum is the covariance of δb/b and δν in units of ε². -/
theorem sum_of_products_of_b_and_nu_error_weights (p : ℝ) (hp : 0 < p) :
    (-p) * (p + 1) * (p + 2 * (2 * p + 1) + (p + 1)) = (-3) * p * (p + 1) * (2 * p + 1) := by
  ring

/-- For m = 0, the weights of e0, e1, e2 in δQ/Q, namely 1 + ν·La − ν(ν+1)·Lc, −(2ν+1)·La + 2ν(ν+1)·Lc and (ν+1)·La − ν(ν+1)·Lc, sum to one for any sensitivities La and Lc. -/
theorem prediction_error_weights_sum_to_one (nu La Lc : ℝ) (hnu : 0 < nu) :
    1 + nu * La - nu * (nu + 1) * Lc + ((-(2 * nu + 1)) * La + 2 * nu * (nu + 1) * Lc) + ((nu + 1) * La - nu * (nu + 1) * Lc) = 1 := by
  ring

end BorelSummationOfAZeroDimensional
